import Mathlib

/-!
# Sodium photoelectron in a static electric field: parabolic separation and the downhill barrier

An electron photoionised from Na 3p moves in the potential energy −1/r + Fz (atomic units). The Na⁺ core is a point charge, m = 0, and energy zero is the zero-field threshold. The field strength F > 0 is fs and the energy E is en. The parabolic coordinates are x1 = ξ = r + z and x2 = η = r − z. The separation constants are q = Z₁ and 1 − q = Z₂. The separated squared momenta are taken as p_ξ² = E/2 + Z₁/ξ − Fξ/4 and p_η² = E/2 + Z₂/η + Fη/4.

On the downhill axis, s = −z > 0 is the distance from the core. There the potential energy is −1/s − Fs, and energy conservation gives the squared speed 2(1/s + Fs) for axial motion at E = 0.
-/

open Real

namespace SodiumPhotoelectronInAStaticElectric

/-- For positive ξ, η, E, F and Z₁, inserting the separated squared momenta into the kinetic energy 2(ξp_ξ² + ηp_η²)/(ξ + η) and adding the Coulomb energy −2/(ξ + η) and the field energy F(ξ − η)/2 gives E. -/
theorem separated_momenta_give_total_energy (x1 x2 en fs q : ℝ) (hx1 : 0 < x1) (hx2 : 0 < x2) (hen : 0 < en) (hfs : 0 < fs)
    (hq : 0 < q) :
    2 * (x1 * (en / 2 + q / x1 - fs * x1 / 4) + x2 * (en / 2 + (1 - q) / x2 + fs * x2 / 4)) / (x1 + x2) - 2 / (x1 + x2) + fs * (x1 - x2) / 2 = en := by
  field_simp
  ring

/-- The derivative of the downhill potential energy −1/s − Fs with respect to s vanishes at s = 1/√F. -/
theorem downhill_potential_stationary_at_inverse_sqrt_field (fs : ℝ) (hfs : 0 < fs) :
    deriv (fun s ↦ (-1) / s - fs * s) (1 / √fs) = 0 := by
  have hder : HasDerivAt (fun s ↦ (-1) / s - fs * s) _ (1 / √fs) :=
    ((hasDerivAt_const _ (-1)).fun_div (hasDerivAt_id' _) (by positivity)).fun_sub ((hasDerivAt_id' _).const_mul fs)
  rw [hder.deriv]
  grind

/-- At the barrier top s = 1/√F, the downhill potential energy equals −2√F. -/
theorem downhill_potential_at_barrier_top (fs : ℝ) (hfs : 0 < fs) :
    (-1) / (1 / √fs) - fs * (1 / √fs) = (-2) * √fs := by
  field_simp
  rw [Real.sq_sqrt (by positivity)]
  ring

/-- The squared speed 2(1/s + Fs) of an electron moving along the downhill axis with E = 0 equals 4√F at the barrier top s = 1/√F. -/
theorem threshold_speed_squared_at_barrier_top (fs : ℝ) (hfs : 0 < fs) :
    2 * (1 / (1 / √fs) + fs * (1 / √fs)) = 4 * √fs := by
  field_simp
  rw [Real.sq_sqrt (by positivity)]
  ring

end SodiumPhotoelectronInAStaticElectric
